import Mathlib

/-!
# Counting formulas for a Pekeris shell basis of a two-electron atom

A Pekeris shell basis for a two-electron atom consists, for one exponent ζ, of the functions exp(−ζs) sⁱ tʲ uᵏ with non-negative integers i + j + k ≤ W. Here s = r₁ + r₂, t = r₁ − r₂ and u = r₁₂, with electron–nucleus distances r₁, r₂ and electron–electron distance r₁₂. Even j gives singlet functions, odd j triplet functions.

These counts are taken as given. D(n) = (n+1)(n+2)/2 pairs (i,k) satisfy i + k ≤ n. There are T(W) = (W+1)(W+2)(W+3)/6 terms in all. The singlet count N(W) is (W+2)(W+4)(2W+3)/24 for even W and (W+1)(W+3)(2W+7)/24 for odd W. The triplet count is N(W−1).

The theorems are polynomial identities in real variables: n is the bound on i + k, l parametrises that bound as 2l or 2l+1, y > 0 is the order W, and x > 0 is the shifted order W + 5/2.
-/

open Real

namespace CountingFormulasForAPekerisShell

/-- The difference T(n) − T(n−1) of the total-count formula at consecutive orders equals the pair count D(n). -/
theorem pair_count_eq_difference_of_total_counts (n : ℝ) :
    (n + 1) * (n + 2) * (n + 3) / 6 - n * (n + 1) * (n + 2) / 6 = (n + 1) * (n + 2) / 2 := by
  ring

/-- The pair-count formula satisfies D(2l) = 4D(l) − 3(l+1). -/
theorem pair_count_at_even_argument (l : ℝ) :
    (2 * l + 1) * (2 * l + 2) / 2 = 4 * (l + 1) * (l + 2) / 2 - 3 * (l + 1) := by
  ring

/-- The pair-count formula satisfies D(2l+1) = 4D(l) − (l+1). -/
theorem pair_count_at_odd_argument (l : ℝ) :
    (2 * l + 2) * (2 * l + 3) / 2 = 4 * (l + 1) * (l + 2) / 2 - (l + 1) := by
  ring

/-- The numerator of the even-order formula for the singlet count expands to 2y³ + 15y² + 34y + 24. -/
theorem even_order_singlet_numerator_expansion (y : ℝ) (hy : 0 < y) :
    (y + 2) * (y + 4) * (2 * y + 3) = 2 * y ^ 3 + 15 * y ^ 2 + 34 * y + 24 := by
  ring

/-- The numerator of the odd-order formula for the singlet count expands to 2y³ + 15y² + 34y + 21. -/
theorem odd_order_singlet_numerator_expansion (y : ℝ) (hy : 0 < y) :
    (y + 1) * (y + 3) * (2 * y + 7) = 2 * y ^ 3 + 15 * y ^ 2 + 34 * y + 21 := by
  ring

/-- The singlet and triplet formulas for even order add up to the total count: the even-order formula for N at y plus the odd-order formula at y − 1 equals T(y). -/
theorem singlet_plus_triplet_eq_total_at_even_order (y : ℝ) (hy : 0 < y) :
    (y + 2) * (y + 4) * (2 * y + 3) / 24 + y * (y + 2) * (2 * y + 5) / 24 = (y + 1) * (y + 2) * (y + 3) / 6 := by
  ring

/-- The singlet and triplet formulas for odd order add up to the total count: the odd-order formula for N at y plus the even-order formula at y − 1 equals T(y). -/
theorem singlet_plus_triplet_eq_total_at_odd_order (y : ℝ) (hy : 0 < y) :
    (y + 1) * (y + 3) * (2 * y + 7) / 24 + (y + 1) * (y + 3) * (2 * y + 1) / 24 = (y + 1) * (y + 2) * (y + 3) / 6 := by
  ring

/-- The even-order singlet formula, written in the shifted order x as (x − 1/2)(x + 3/2)(x − 1)/12, expands to x³/12 − 7x/48 + 1/16, with no quadratic term. -/
theorem shifted_even_order_singlet_count_has_no_quadratic_term (x : ℝ) (hx : 0 < x) :
    (x - 1 / 2) * (x + 3 / 2) * (x - 1) / 12 = x ^ 3 / 12 - 7 * x / 48 + 1 / 16 := by
  ring

/-- The even-order singlet formula at order y equals (y + 5/2)³/12 − 7(y + 5/2)/48 + 1/16. -/
theorem even_order_singlet_count_in_shifted_order (y : ℝ) (hy : 0 < y) :
    (y + 2) * (y + 4) * (2 * y + 3) / 24 = (y + 5 / 2) ^ 3 / 12 - 7 * (y + 5 / 2) / 48 + 1 / 16 := by
  ring

/-- The odd-order singlet formula at order y equals (y + 5/2)³/12 − 7(y + 5/2)/48 − 1/16. -/
theorem odd_order_singlet_count_in_shifted_order (y : ℝ) (hy : 0 < y) :
    (y + 1) * (y + 3) * (2 * y + 7) / 24 = (y + 5 / 2) ^ 3 / 12 - 7 * (y + 5 / 2) / 48 - 1 / 16 := by
  ring

/-- The cubes of the consecutive shifted orders x and x − 1 differ by 3(x − 1/2)² + 1/4. -/
theorem difference_of_consecutive_shifted_order_cubes (x : ℝ) (hx : 0 < x) :
    x ^ 3 - (x - 1) ^ 3 = 3 * (x - 1 / 2) ^ 2 + 1 / 4 := by
  ring

/-- The even-order singlet formula at y minus the odd-order singlet formula at y − 1 equals (y + 2)²/4. For even y, this difference is the number of singlet terms with i + j + k = y. -/
theorem singlet_count_of_last_shell_at_even_order (y : ℝ) (hy : 0 < y) :
    (y + 2) * (y + 4) * (2 * y + 3) / 24 - y * (y + 2) * (2 * y + 5) / 24 = (y + 2) ^ 2 / 4 := by
  ring

end CountingFormulasForAPekerisShell
